import Mathlib

/-!
# Density and bridge angle in a compressed SiO₂ network

An SiO₂ network of identical Si–O–Si bridges is compressed, with all Si–Si distances scaling by one factor and the mass constant. Each bridge has the energy ½k_s(u₁² + u₂²) + ½k_θφ² + g(u₁ + u₂)φ, where u₁ and u₂ are the changes of its bond lengths from d₀ and φ is the change of its angle from the stress-free value θ₀.

In the theorems, kap = k_θ/(k_s d₀²), gam = g/(k_s d₀) and q = tan(θ₀/2). Minimising the energy at a given Si–Si distance gives the slope of ln ρ (ρ: density) against the angle at θ₀ as −(3/2) cot(θ₀/2)·(1 + r), with the bond-length correction r = 2q(kap·q − gam)/(1 − 2·gam·q). The variable y is a common factor multiplying kap and gam in r.
-/

open Real

namespace DensityAndBridgeAngleInA

/-- When kap and gam are both scaled by y, the derivative of the correction r with respect to y at y = 0 is 2·kap·q² − 2·gam·q. -/
theorem deriv_slope_correction_at_zero_scale (kap gam q : ℝ) (hkap : 0 < kap) (hgam : 0 < gam) (hq : 0 < q)
    (hne : 1 - 2 * 0 * gam * q ≠ 0) :
    deriv (fun y ↦ 2 * q * (y * kap * q - y * gam) / (1 - 2 * y * gam * q)) 0 = 2 * kap * q ^ 2 - 2 * gam * q := by
  have hder : HasDerivAt (fun y ↦ 2 * q * (y * kap * q - y * gam) / (1 - 2 * y * gam * q)) _ 0 :=
    (((((hasDerivAt_id' _).mul_const kap).mul_const q).fun_sub ((hasDerivAt_id' _).mul_const gam)).const_mul (2 * q)).fun_div (((((hasDerivAt_id' _).const_mul 2).mul_const gam).mul_const q).const_sub 1) (by positivity)
  rw [hder.deriv]
  ring

/-- The denominator 1 − 4·gam·q + 2·kap·q² of the angle change per relative change in Si–Si distance equals the square of 1 − 2·gam·q plus 2q² times kap − 2·gam². -/
theorem angle_response_denominator_eq_square_add_stability_term (kap gam q : ℝ) (hkap : 0 < kap) (hgam : 0 < gam) (hq : 0 < q) :
    1 - 4 * gam * q + 2 * kap * q ^ 2 = (1 - 2 * gam * q) ^ 2 + 2 * q ^ 2 * (kap - 2 * gam ^ 2) := by
  ring

end DensityAndBridgeAngleInA
